import Mathlib

/-!
# Pull-in and release voltages of a collapse-mode ultrasonic transducer cell

A rigid, grounded, conducting plate of area AA hangs on a spring of stiffness kk. With the spring relaxed, a vacuum gap gg separates it from an uncharged dielectric (thickness tt, relative permittivity rr) covering an electrode held at voltage vv. The displacement x points toward the electrode, ee is the vacuum permittivity, and dd = tt/rr. Fringing fields and inertia are neglected. Adhesion acts only at contact; aa is its maximum force divided by kk·gg, and uu = dd/gg.

The open plate is in equilibrium when vv² = 2·kk·x·(gg + dd − x)²/(ee·AA). For uu < 2 it snaps shut at the pull-in voltage Ps. For aa < 1 it reopens below the release voltage V₀·uu·√(1 − aa), where V₀ = √(2·kk·gg³/(ee·AA)). The hysteresis width is the pull-in voltage minus the release voltage.
-/

open Real

namespace PullInAndReleaseVoltagesOf

/-- The vacuum gap of width gg − x and the dielectric layer, in series, have the capacitance ee·AA/(gg + tt/rr − x). -/
theorem series_capacitance_of_gap_and_dielectric (x gg AA ee tt rr : ℝ) (hx : 0 < x) (hgg : 0 < gg) (hAA : 0 < AA) (hee : 0 < ee)
    (htt : 0 < tt) (hrr : 0 < rr) (hne : (gg - x) / (ee * AA) + tt / (ee * rr * AA) ≠ 0)
    (hne1 : gg + tt / rr - x ≠ 0) :
    1 / ((gg - x) / (ee * AA) + tt / (ee * rr * AA)) = ee * AA / (gg + tt / rr - x) := by
  field_simp
  ring

/-- At fixed voltage, minus the derivative with respect to x of the potential energy of plate and source equals the electrostatic closing force ee·AA·vv²/(2(gg + dd − x)²) minus the spring force kk·x. -/
theorem net_force_is_electrostatic_minus_spring_force (x gg dd kk AA ee vv : ℝ) (hx : 0 < x) (hgg : 0 < gg) (hdd : 0 < dd) (hkk : 0 < kk)
    (hAA : 0 < AA) (hee : 0 < ee) (hvv : 0 < vv) (hne : 2 * (gg + dd - x) ≠ 0)
    (hne1 : 2 * (gg + dd - x) ^ 2 ≠ 0) :
    -deriv (fun x ↦ kk * x ^ 2 / 2 - ee * AA * vv ^ 2 / (2 * (gg + dd - x))) x = ee * AA * vv ^ 2 / (2 * (gg + dd - x) ^ 2) - kk * x := by
  have hder : HasDerivAt (fun x ↦ kk * x ^ 2 / 2 - ee * AA * vv ^ 2 / (2 * (gg + dd - x))) _ x :=
    ((((hasDerivAt_id' _).fun_pow 2).const_mul kk).div_const 2).fun_sub ((hasDerivAt_const _ (ee * AA * vv ^ 2)).fun_div (((hasDerivAt_id' _).const_sub (gg + dd)).const_mul 2) hne)
  rw [hder.deriv]
  field_simp
  ring

/-- At x = (gg + dd)/3, the squared equilibrium voltage equals the square of the pull-in voltage Ps = √(8·kk·(gg + dd)³/(27·ee·AA)). -/
theorem equilibrium_voltage_sq_at_third_of_effective_gap_eq_pull_in_sq (gg dd kk AA ee Ps : ℝ) (hgg : 0 < gg) (hdd : 0 < dd) (hkk : 0 < kk) (hAA : 0 < AA)
    (hee : 0 < ee) (ePs : Ps = √(8 * kk * (gg + dd) ^ 3 / (27 * ee * AA))) :
    2 * kk * ((gg + dd) / 3) * (gg + dd - (gg + dd) / 3) ^ 2 / (ee * AA) = Ps ^ 2 := by
  subst ePs
  rw [Real.sq_sqrt (by positivity)]
  ring

/-- One minus 27uu²/(4(1 + uu)³), the expression for the squared ratio of release to pull-in voltage without adhesion, equals (2 − uu)²(1 + 4uu)/(4(1 + uu)³). -/
theorem one_minus_squared_release_to_pull_in_ratio_factored (uu : ℝ) (huu : 0 < uu) :
    1 - 27 * uu ^ 2 / (4 * (1 + uu) ^ 3) = (2 - uu) ^ 2 * (1 + 4 * uu) / (4 * (1 + uu) ^ 3) := by
  field_simp
  ring

/-- The expression 2(√((1 + uu)/3))³ − uu·√(1 − aa), which is the hysteresis width in units of V₀ for uu < 2 and aa < 1, has the derivative √((1 + uu)/3) − √(1 − aa) with respect to uu at fixed aa > 0. -/
theorem derivative_of_hysteresis_width_in_thickness_ratio (uu aa : ℝ) (huu : 0 < uu) (haa : 0 < aa) :
    deriv (fun uu ↦ 2 * (√((1 + uu) / 3)) ^ 3 - uu * √(1 - aa)) uu = √((1 + uu) / 3) - √(1 - aa) := by
  have hder : HasDerivAt (fun uu ↦ 2 * (√((1 + uu) / 3)) ^ 3 - uu * √(1 - aa)) _ uu :=
    ((((((hasDerivAt_id' _).const_add 1).div_const 3).sqrt (by positivity)).fun_pow 3).const_mul 2).fun_sub ((hasDerivAt_id' _).mul_const (√(1 - aa)))
  rw [hder.deriv]
  field_simp
  ring

end PullInAndReleaseVoltagesOf
